import Mathlib

/-!
# Absorption sensing with two stacked junctions: slope of the shot-noise bound and cross-talk

Two stacked junctions measure an absorption coefficient a from how N detected photons divide between them. Photons are absorbed independently at depth z with density a·exp(−az). The upper junction collects carriers from z < x, the lower from all greater depths, without dark counts or read noise.

With u = ax, a carrier is generated in the lower junction with probability p = exp(−u). The Cramér–Rao bound on the relative error of a is f(u)/√N, where f(u) = √(exp(u) − 1)/u. Its logarithmic slope d ln f/d ln u is S(u) = u/(2(1 − exp(−u))) − 1. These expressions are taken as given.

With electrical cross-talk, each carrier goes to the wrong junction with probability ee, the same in both directions, independently of depth and of other carriers. The lower count is then still binomial.
-/

open Real

namespace AbsorptionSensingWithTwoStackedJunctions

/-- For u > 0, the logarithmic slope S(u) = u/(2(1 − exp(−u))) − 1 has the derivative (1 − (1 + u)·exp(−u))/(2(1 − exp(−u))²) with respect to u. -/
theorem derivative_of_logarithmic_slope_of_bound (u : ℝ) (hu : 0 < u) (hne : 2 * (1 - exp (-u)) ≠ 0) (hne1 : 2 * (1 - exp (-u)) ^ 2 ≠ 0) :
    deriv (fun u ↦ u / (2 * (1 - exp (-u))) - 1) u = (1 - (1 + u) * exp (-u)) / (2 * (1 - exp (-u)) ^ 2) := by
  have hder : HasDerivAt (fun u ↦ u / (2 * (1 - exp (-u))) - 1) _ u :=
    ((hasDerivAt_id' _).fun_div (((hasDerivAt_id' _).fun_neg.exp.const_sub 1).const_mul 2) hne).sub_const 1
  rw [hder.deriv]
  field_simp
  ring

/-- With cross-talk, the probability (1 − ee)·p + ee·(1 − p) that a carrier is counted in the lower junction equals ee + (1 − 2·ee)·p. -/
theorem lower_junction_probability_with_crosstalk (p ee : ℝ) (hp : 0 < p) (hee : 0 < ee) :
    (1 - ee) * p + ee * (1 - p) = ee + (1 - 2 * ee) * p := by
  ring

/-- With cross-talk, the binomial variance per detected photon, the product of the lower-junction probability ee + (1 − 2·ee)·p and its complement, equals (1 − 2·ee)²·p·(1 − p) + ee·(1 − ee). -/
theorem binomial_variance_per_photon_with_crosstalk (p ee : ℝ) (hp : 0 < p) (hee : 0 < ee) :
    (ee + (1 - 2 * ee) * p) * (1 - ee - (1 - 2 * ee) * p) = (1 - 2 * ee) ^ 2 * p * (1 - p) + ee * (1 - ee) := by
  ring

end AbsorptionSensingWithTwoStackedJunctions
